import Mathlib

/-!
# Bubbler output: sensitivity to bath temperature and total pressure

A carrier gas at fixed molar flow nc passes over solid trimethylindium and leaves saturated at total absolute pressure Pt, carrying the precursor at molar flow ns. The gas is ideal, so the mole ratio equals the ratio of partial pressures: ns = nc·pv/(Pt − pv), where pv is the vapour pressure of the solid. The vapour pressure is taken to follow the integrated Clausius–Clapeyron law pv = As·exp(−Hs/(Rs·Ts)). Here As is a constant prefactor, Hs the constant molar sublimation enthalpy, Rs the gas constant and Ts the absolute bath temperature. These two relations are premises. The quantities As, Hs, Rs, Ts, nc and Pt are positive. Physically pv < Pt; the theorems involving Pt require only that the two differ. In the derivatives, ns and pv are written out in full, and log is the natural logarithm.
-/

open Real

namespace BubblerOutputSensitivityToBathTemperature

/-- In the saturated outlet gas, the precursor mole fraction ns/(ns + nc) equals the ratio pv/Pt of vapour pressure to total pressure. -/
theorem precursor_mole_fraction_eq_pressure_ratio (As Hs Rs Ts nc Pt pv ns : ℝ) (hAs : 0 < As) (hHs : 0 < Hs) (hRs : 0 < Rs) (hTs : 0 < Ts)
    (hnc : 0 < nc) (hPt : 0 < Pt) (hne : Pt - pv ≠ 0) (hne1 : ns + nc ≠ 0)
    (epv : pv = As * exp ((-Hs) / (Rs * Ts))) (ens : ns = nc * pv / (Pt - pv)) :
    ns / (ns + nc) = pv / Pt := by
  subst ens epv
  grind

/-- For the assumed vapour pressure law, the derivative of ln pv with respect to the absolute temperature Ts is Hs/(Rs·Ts²). -/
theorem log_vapour_pressure_temperature_derivative (As Hs Rs Ts : ℝ) (hAs : 0 < As) (hHs : 0 < Hs) (hRs : 0 < Rs) (hTs : 0 < Ts) :
    deriv (fun Ts ↦ log (As * exp ((-Hs) / (Rs * Ts)))) Ts = Hs / (Rs * Ts ^ 2) := by
  have hder : HasDerivAt (fun Ts ↦ log (As * exp ((-Hs) / (Rs * Ts)))) _ Ts :=
    (((hasDerivAt_const _ (-Hs)).fun_div ((hasDerivAt_id' _).const_mul Rs) (by positivity)).exp.const_mul As).log (by positivity)
  rw [hder.deriv]
  field_simp
  ring

/-- At fixed carrier flow and total pressure, the derivative of ln ns with respect to the absolute temperature Ts is Pt/(Pt − pv) times Hs/(Rs·Ts²). -/
theorem precursor_flow_temperature_sensitivity (As Hs Rs Ts nc Pt pv : ℝ) (hAs : 0 < As) (hHs : 0 < Hs) (hRs : 0 < Rs) (hTs : 0 < Ts)
    (hnc : 0 < nc) (hPt : 0 < Pt) (hne : Pt - As * exp ((-Hs) / (Rs * Ts)) ≠ 0)
    (hne1 : Pt - pv ≠ 0) (epv : pv = As * exp ((-Hs) / (Rs * Ts))) :
    deriv (fun Ts ↦ log (nc * (As * exp ((-Hs) / (Rs * Ts))) / (Pt - As * exp ((-Hs) / (Rs * Ts))))) Ts = Pt / (Pt - pv) * Hs / (Rs * Ts ^ 2) := by
  subst epv
  have hder : HasDerivAt (fun Ts ↦ log (nc * (As * exp ((-Hs) / (Rs * Ts))) / (Pt - As * exp ((-Hs) / (Rs * Ts))))) _ Ts :=
    (((((hasDerivAt_const _ (-Hs)).fun_div ((hasDerivAt_id' _).const_mul Rs) (by positivity)).exp.const_mul As).const_mul nc).fun_div ((((hasDerivAt_const _ (-Hs)).fun_div ((hasDerivAt_id' _).const_mul Rs) (by positivity)).exp.const_mul As).const_sub Pt) hne).log (by positivity)
  rw [hder.deriv]
  field_simp
  ring

/-- At fixed carrier flow and temperature, the logarithmic pressure sensitivity of the precursor flow, Pt times the derivative of ln ns with respect to Pt, equals −Pt/(Pt − pv). -/
theorem precursor_flow_pressure_sensitivity (As Hs Rs Ts nc Pt pv : ℝ) (hAs : 0 < As) (hHs : 0 < Hs) (hRs : 0 < Rs) (hTs : 0 < Ts)
    (hnc : 0 < nc) (hPt : 0 < Pt) (hne : Pt - As * exp ((-Hs) / (Rs * Ts)) ≠ 0)
    (hne1 : Pt - pv ≠ 0) (epv : pv = As * exp ((-Hs) / (Rs * Ts))) :
    Pt * deriv (fun Pt ↦ log (nc * (As * exp ((-Hs) / (Rs * Ts))) / (Pt - As * exp ((-Hs) / (Rs * Ts))))) Pt = (-Pt) / (Pt - pv) := by
  subst epv
  have hder : HasDerivAt (fun Pt ↦ log (nc * (As * exp ((-Hs) / (Rs * Ts))) / (Pt - As * exp ((-Hs) / (Rs * Ts))))) _ Pt :=
    ((hasDerivAt_const _ (nc * (As * exp ((-Hs) / (Rs * Ts))))).fun_div ((hasDerivAt_id' _).sub_const (As * exp ((-Hs) / (Rs * Ts)))) hne).log (by positivity)
  rw [hder.deriv]
  field_simp
  ring

end BubblerOutputSensitivityToBathTemperature
